import Mathlib

/-!
# Kubelka–Munk fluxes and saturable absorption in a quantum-dot film

A uniform film of thickness L contains quantum dots that absorb diffuse pump light and particles that scatter it. Its faces do not reflect, and light enters through one face only. K1 is the absorption coefficient and S1 the backscattering coefficient for diffuse flux, both constant at first. At depth z from the pumped face, i1 is the flux towards the exit and j1 the flux back, each divided by the incident flux. The abbreviations are a1 = 1 + K1/S1, b1 = √(a1² − 1) and D1 = a1 sinh(b1 S1 L) + b1 cosh(b1 S1 L).

For a very thick film, r is the reflectance at constant absorption, and (1 − r)²/(2r) is the ratio of absorption to backscattering inferred from it. Weak saturation of the dots raises the reflectance by 2r(1 − r)/3 per unit ε, where ε is the incident flux divided by the dots' saturation flux.
-/

open Real

namespace KubelkaMunkFluxesAndSaturableAbsorption

/-- The closed-form backward flux satisfies its Kubelka–Munk equation: its derivative with respect to the depth z is (K1 + S1) j1 − S1 i1. -/
theorem deriv_backward_flux_eq_kubelka_munk (z L K1 S1 a1 b1 D1 i1 j1 : ℝ) (hz : 0 < z) (hL : 0 < L) (hK1 : 0 < K1) (hS1 : 0 < S1)
    (hne : D1 ≠ 0)
    (hne1 : (1 + K1 / S1) * sinh (√((1 + K1 / S1) ^ 2 - 1) * S1 * L) + √((1 + K1 / S1) ^ 2 - 1) * cosh (√((1 + K1 / S1) ^ 2 - 1) * S1 * L) ≠ 0)
    (ea1 : a1 = 1 + K1 / S1) (eb1 : b1 = √(a1 ^ 2 - 1))
    (eD1 : D1 = a1 * sinh (b1 * S1 * L) + b1 * cosh (b1 * S1 * L))
    (ei1 : i1 = (a1 * sinh (b1 * S1 * (L - z)) + b1 * cosh (b1 * S1 * (L - z))) / D1)
    (ej1 : j1 = sinh (b1 * S1 * (L - z)) / D1) :
    deriv (fun z ↦ sinh (√((1 + K1 / S1) ^ 2 - 1) * S1 * (L - z)) / ((1 + K1 / S1) * sinh (√((1 + K1 / S1) ^ 2 - 1) * S1 * L) + √((1 + K1 / S1) ^ 2 - 1) * cosh (√((1 + K1 / S1) ^ 2 - 1) * S1 * L))) z = (K1 + S1) * j1 - S1 * i1 := by
  subst ej1 ei1 eD1 eb1 ea1
  have hder : HasDerivAt (fun z ↦ sinh (√((1 + K1 / S1) ^ 2 - 1) * S1 * (L - z)) / ((1 + K1 / S1) * sinh (√((1 + K1 / S1) ^ 2 - 1) * S1 * L) + √((1 + K1 / S1) ^ 2 - 1) * cosh (√((1 + K1 / S1) ^ 2 - 1) * S1 * L))) _ z :=
    (((hasDerivAt_id' _).const_sub L).const_mul (√((1 + K1 / S1) ^ 2 - 1) * S1)).sinh.div_const ((1 + K1 / S1) * sinh (√((1 + K1 / S1) ^ 2 - 1) * S1 * L) + √((1 + K1 / S1) ^ 2 - 1) * cosh (√((1 + K1 / S1) ^ 2 - 1) * S1 * L))
  rw [hder.deriv]
  field_simp
  ring

/-- If the reflectance r changes by 2r(1 − r)/3 per unit ε, the absorption-to-backscattering ratio inferred from it changes to first order by the fraction −2(1 + r)/3 per unit ε. -/
theorem relative_shift_of_inferred_absorption_to_scattering_ratio (r : ℝ) (hr : 0 < r) (hne : (1 - r) ^ 2 / (2 * r) ≠ 0) :
    deriv (fun r ↦ (1 - r) ^ 2 / (2 * r)) r / ((1 - r) ^ 2 / (2 * r)) * 2 * r * (1 - r) / 3 = (-2) * (1 + r) / 3 := by
  have hder : HasDerivAt (fun r ↦ (1 - r) ^ 2 / (2 * r)) _ r :=
    (((hasDerivAt_id' _).const_sub 1).fun_pow 2).fun_div ((hasDerivAt_id' _).const_mul 2) (by positivity)
  rw [hder.deriv]
  grind

end KubelkaMunkFluxesAndSaturableAbsorption
